import Mathlib

/-!
# Reaction self-heating of a silicon membrane during plasma etching

A thin silicon membrane is etched in an SF₆ plasma and warmed by the reaction heat. Its temperature T is uniform. The etch rate R(T), the removed volume per unit area and time, follows an Arrhenius law with activation energy E and a constant prefactor. The heat loss is linear in T with constant coefficient h per unit membrane area, and all other heating is independent of T. T₀ is the steady temperature with the reaction heat switched off, and k_B is the Boltzmann constant.

In the theorems, x = k_B·T₀/E, and u = E·(T − T₀)/(k_B·T₀²) is the scaled temperature rise, so that T = T₀·(1 + x·u). With Q the reaction heat left in the membrane per unit removed volume, the heating parameter is δ = Q·R(T₀)·E/(h·k_B·T₀²). In a steady state, δ = u·exp(−u/(1 + x·u)).
-/

open Real

namespace ReactionSelfHeatingOfASilicon

/-- The difference E/(k_B·T₀) − E/(k_B·T) between the Arrhenius exponents at T₀ and T equals u/(1 + x·u). -/
theorem arrhenius_exponent_difference_eq (u x : ℝ) (hu : 0 < u) (hx : 0 < x) :
    1 / x - 1 / (x * (1 + x * u)) = u / (1 + x * u) := by
  field_simp
  ring

/-- The derivative of the steady-state heating parameter u·exp(−u/(1 + x·u)) with respect to the scaled temperature rise u, at fixed x, is exp(−u/(1 + x·u))·(1 − u/(1 + x·u)²). -/
theorem deriv_steady_heating_parameter (u x : ℝ) (hu : 0 < u) (hx : 0 < x) :
    deriv (fun u ↦ u * exp ((-u) / (1 + x * u))) u = exp ((-u) / (1 + x * u)) * (1 - u / (1 + x * u) ^ 2) := by
  have hder : HasDerivAt (fun u ↦ u * exp ((-u) / (1 + x * u))) _ u :=
    (hasDerivAt_id' _).fun_mul ((hasDerivAt_id' _).fun_neg.fun_div (((hasDerivAt_id' _).const_mul x).const_add 1) (by positivity)).exp
  rw [hder.deriv]
  ring

end ReactionSelfHeatingOfASilicon
